import Mathlib

/-!
# Pauli blocking and the vacuum phase shift in the two-dimensional Nozières–Schmitt-Rink scheme

The Nozières–Schmitt-Rink scheme adds particle–particle ladders to the grand potential of an ideal Fermi gas. Here fermions of mass m with two spin states attract each other in a plane, with ħ = k_B = 1 and β = 1/T.

In the first theorem, x1 = βξ₊ and x2 = βξ₋, where ξ₊ and ξ₋ are the kinetic energies of a pair's two fermions, measured from the chemical potential. Their Fermi occupations are f₊ = 1/(exp x1 + 1) and f₋ = 1/(exp x2 + 1).

In the second, y = E/ε_b is the relative kinetic energy E divided by the dimer binding energy ε_b > 0. The zero-range scattering phase shift in vacuum is taken as given: δ₀ = π/2 − arctan(ln y/π). Its derivative enters the Beth–Uhlenbeck formula for the second virial coefficient.
-/

open Real

namespace PauliBlockingAndTheVacuumPhase

/-- The Fermi occupations of two states satisfy (1 − f₊)(1 − f₋)(1 − exp(−β(ξ₊ + ξ₋))) = 1 − f₊ − f₋. -/
theorem pauli_blocking_factor_identity (x1 x2 : ℝ) :
    (1 - 1 / (exp x1 + 1)) * (1 - 1 / (exp x2 + 1)) * (1 - exp ((-x1) - x2)) = 1 - 1 / (exp x1 + 1) - 1 / (exp x2 + 1) := by
  simp only [Real.exp_add, Real.exp_sub, Real.exp_neg]
  field_simp
  ring

/-- For y > 0, the derivative of the vacuum phase shift with respect to the reduced energy y, divided by π, is (1/π) dδ₀/dy = −1/[y(π² + (ln y)²)]. -/
theorem vacuum_phase_shift_derivative (y : ℝ) (hy : 0 < y) (hne : y * (π ^ 2 + (log y) ^ 2) ≠ 0) :
    deriv (fun y ↦ π / 2 - arctan (log y / π)) y / π = (-1) / (y * (π ^ 2 + (log y) ^ 2)) := by
  have hder : HasDerivAt (fun y ↦ π / 2 - arctan (log y / π)) _ y :=
    (((hasDerivAt_id' _).log (by positivity)).div_const π).arctan.const_sub (π / 2)
  rw [hder.deriv]
  field_simp

end PauliBlockingAndTheVacuumPhase
